import Mathlib

/-!
# Intrinsic conductivity of water from acid, base and salt doses

Water with an inert ionic background is measured undosed (conductivity f0) and in portions dosed with HCl (fa), KOH (fb) or KCl (fs) to concentration cc. The doses dissociate completely, molar ionic conductivities are constant, and the background adds the same conductivity gg to every portion. lH, lO, lK and lX are the molar conductivities of H⁺, OH⁻, K⁺ and Cl⁻. uu is the square root of the ion product [H⁺][OH⁻], and ss = √(uu² + cc²/4) is the mean of the H⁺ and OH⁻ concentrations in the acid or base portion.

d1 and d2 are the values of (fa + fb − fs − f0)/2 at a first and a second dose concentration, and rr is the square of the ratio of second to first. KK = (d2² − rr·d1²)/(2(rr·d1 − d2)) is the inferred conductivity due to self-ionisation alone.
-/

open Real

namespace IntrinsicConductivityOfWaterFromAcid

/-- Half of the acid reading plus the base reading minus the salt and blank readings equals (lH + lO)(ss − uu). The background conductivity and the contributions of K⁺ and Cl⁻ cancel. -/
theorem reading_combination_cancels_background_and_counter_ions (uu cc gg lH lO lK lX f0 ss fa fb fs : ℝ) (huu : 0 < uu) (hcc : 0 < cc) (hgg : 0 < gg)
    (hlH : 0 < lH) (hlO : 0 < lO) (hlK : 0 < lK) (hlX : 0 < lX)
    (ef0 : f0 = gg + (lH + lO) * uu) (ess : ss = √(uu ^ 2 + cc ^ 2 / 4))
    (efa : fa = gg + lH * (ss + cc / 2) + lO * (ss - cc / 2) + lX * cc)
    (efb : fb = gg + lH * (ss - cc / 2) + lO * (ss + cc / 2) + lK * cc)
    (efs : fs = gg + (lH + lO) * uu + (lK + lX) * cc) :
    (fa + fb - fs - f0) / 2 = (lH + lO) * (ss - uu) := by
  subst efs efb efa ess ef0
  ring

/-- The derivative of the inferred intrinsic conductivity with respect to d1, at fixed d2 and rr, is −rr(d1 + KK)/(rr·d1 − d2), provided rr·d1 ≠ d2. -/
theorem deriv_intrinsic_conductivity_wrt_first_combination (d1 d2 rr KK : ℝ) (hd1 : 0 < d1) (hd2 : 0 < d2) (hrr : 0 < rr)
    (hne : 2 * (rr * d1 - d2) ≠ 0) (hne1 : rr * d1 - d2 ≠ 0)
    (eKK : KK = (d2 ^ 2 - rr * d1 ^ 2) / (2 * (rr * d1 - d2))) :
    deriv (fun d1 ↦ (d2 ^ 2 - rr * d1 ^ 2) / (2 * (rr * d1 - d2))) d1 = (-rr) * (d1 + KK) / (rr * d1 - d2) := by
  subst eKK
  have hder : HasDerivAt (fun d1 ↦ (d2 ^ 2 - rr * d1 ^ 2) / (2 * (rr * d1 - d2))) _ d1 :=
    ((((hasDerivAt_id' _).fun_pow 2).const_mul rr).const_sub (d2 ^ 2)).fun_div ((((hasDerivAt_id' _).const_mul rr).sub_const d2).const_mul 2) hne
  rw [hder.deriv]
  field_simp
  ring

/-- The derivative of the inferred intrinsic conductivity with respect to d2, at fixed d1 and rr, is (d2 + KK)/(rr·d1 − d2), provided rr·d1 ≠ d2. -/
theorem deriv_intrinsic_conductivity_wrt_second_combination (d1 d2 rr KK : ℝ) (hd1 : 0 < d1) (hd2 : 0 < d2) (hrr : 0 < rr)
    (hne : 2 * (rr * d1 - d2) ≠ 0) (hne1 : rr * d1 - d2 ≠ 0)
    (eKK : KK = (d2 ^ 2 - rr * d1 ^ 2) / (2 * (rr * d1 - d2))) :
    deriv (fun d2 ↦ (d2 ^ 2 - rr * d1 ^ 2) / (2 * (rr * d1 - d2))) d2 = (d2 + KK) / (rr * d1 - d2) := by
  subst eKK
  have hder : HasDerivAt (fun d2 ↦ (d2 ^ 2 - rr * d1 ^ 2) / (2 * (rr * d1 - d2))) _ d2 :=
    (((hasDerivAt_id' _).fun_pow 2).sub_const (rr * d1 ^ 2)).fun_div (((hasDerivAt_id' _).const_sub (rr * d1)).const_mul 2) hne
  rw [hder.deriv]
  field_simp
  ring

/-- The derivative of the inferred intrinsic conductivity with respect to the squared dose ratio rr, at fixed d1 and d2, is −d1·d2(d2 − d1)/(2(rr·d1 − d2)²), provided rr·d1 ≠ d2. -/
theorem deriv_intrinsic_conductivity_wrt_squared_dose_ratio (d1 d2 rr : ℝ) (hd1 : 0 < d1) (hd2 : 0 < d2) (hrr : 0 < rr)
    (hne : 2 * (rr * d1 - d2) ≠ 0) (hne1 : 2 * (rr * d1 - d2) ^ 2 ≠ 0) :
    deriv (fun rr ↦ (d2 ^ 2 - rr * d1 ^ 2) / (2 * (rr * d1 - d2))) rr = (-d1) * d2 * (d2 - d1) / (2 * (rr * d1 - d2) ^ 2) := by
  have hder : HasDerivAt (fun rr ↦ (d2 ^ 2 - rr * d1 ^ 2) / (2 * (rr * d1 - d2))) _ rr :=
    (((hasDerivAt_id' _).mul_const (d1 ^ 2)).const_sub (d2 ^ 2)).fun_div ((((hasDerivAt_id' _).mul_const d1).sub_const d2).const_mul 2) hne
  rw [hder.deriv]
  field_simp
  ring

end IntrinsicConductivityOfWaterFromAcid
